import Mathlib

/-!
# Stress and apparent mismatch of a coherent cubic layer in a thin foil

A coherent (001) layer of a cubic crystal lies on a deep substrate and is thinned to a cross-sectional foil. The axes x, y and z run along the cube axes: x across the foil thickness, y along the foil, z normal to the layer. A and B are the elastic constants C₁₁ and C₁₂ of the layer, and e is the relative excess of its relaxed lattice parameter over that of the substrate; all three are positive. Strains are counted from the relaxed layer, tension is positive, and elasticity is linear. Before thinning, the strains are −e along x and y and 2Be/A along z, where the stress is zero. The apparent mismatch is the relative excess of the layer's lattice parameter along z over that of the substrate. In the very thin foil the stresses along x and z are zero, and the strain along y stays −e.
-/

open Real

namespace StressAndApparentMismatchOfA

/-- Before thinning, the stress along x that follows from the three normal strains by Hooke's law equals −e(A − B)(A + 2B)/A. -/
theorem bulk_stress_across_foil (A B e : ℝ) (hA : 0 < A) (hB : 0 < B) (he : 0 < e) :
    (-A) * e - B * e + B * 2 * B * e / A = (-e) * (A - B) * (A + 2 * B) / A := by
  field_simp
  ring

/-- For A² ≠ B², the apparent mismatch before thinning, e(1 + 2B/A), less the contraction along z caused by removing the stress along x, equals the thin-foil value e(A + 2B)/(A + B). The contraction is B/(A² − B²) times the magnitude e(A − B)(A + 2B)/A of the removed stress. -/
theorem thin_foil_mismatch_eq_bulk_sub_relaxation (A B e : ℝ) (hA : 0 < A) (hB : 0 < B) (he : 0 < e) (hne : A ^ 2 - B ^ 2 ≠ 0) :
    e * (1 + 2 * B / A) - B / (A ^ 2 - B ^ 2) * e * (A - B) * (A + 2 * B) / A = e * (A + 2 * B) / (A + B) := by
  field_simp
  ring

end StressAndApparentMismatchOfA
